import Mathlib

/-!
# Relaxation rate and admittance signal of hole traps

Hole traps in the p-type absorber of a thin-film solar cell exchange holes with the valence band. The fraction of traps occupied by a hole is f. An empty trap captures a hole at the rate cc, and an occupied trap emits its hole at the rate ee, both taken as independent of f. The occupied fraction then changes at the net rate cc·(1 − f) − ee·f, and the relaxation rate is the negative derivative of this net rate with respect to f.

In an admittance measurement at angular frequency w, traps with relaxation rate r are taken to contribute to the capacitance in proportion to the response factor 1/(1 + (w/r)²). The admittance signal is −w times the derivative of the capacitance with respect to w.
-/

open Real

namespace RelaxationRateAndAdmittanceSignalOf

/-- The relaxation rate of the trap occupation is the sum of the capture rate of an empty trap and the emission rate of an occupied one. -/
theorem relaxation_rate_eq_capture_add_emission (cc ee f : ℝ) (hcc : 0 < cc) (hee : 0 < ee) (hf : 0 < f) :
    -deriv (fun f ↦ cc * (1 - f) - ee * f) f = cc + ee := by
  have hder : HasDerivAt (fun f ↦ cc * (1 - f) - ee * f) _ f :=
    (((hasDerivAt_id' _).const_sub 1).const_mul cc).fun_sub ((hasDerivAt_id' _).const_mul ee)
  rw [hder.deriv]
  ring

/-- For traps with relaxation rate r, −w times the derivative of the response factor with respect to the angular frequency w is 2(w/r)²/(1 + (w/r)²)². -/
theorem admittance_signal_of_response_factor (w r : ℝ) (hw : 0 < w) (hr : 0 < r) :
    (-w) * deriv (fun w ↦ 1 / (1 + (w / r) ^ 2)) w = 2 * (w / r) ^ 2 / (1 + (w / r) ^ 2) ^ 2 := by
  have hder : HasDerivAt (fun w ↦ 1 / (1 + (w / r) ^ 2)) _ w :=
    (hasDerivAt_const _ 1).fun_div ((((hasDerivAt_id' _).div_const r).fun_pow 2).const_add 1) (by positivity)
  rw [hder.deriv]
  ring

end RelaxationRateAndAdmittanceSignalOf
